import Mathlib

/-!
# Anisotropy ratio of a two-material laminate

A laminate of flat, continuous layers of two homogeneous, isotropic materials conducts heat in a steady state without internal heat sources. Heat flow follows Fourier's law, and temperature and normal heat flux are continuous at every interface. The thermal conductivities of the two materials are ka and kb, and f is the volume fraction of the material with conductivity ka. Under these premises, the effective conductivity along the layers is f·ka + (1 − f)·kb, and the reciprocal of the effective conductivity across the layers is f/ka + (1 − f)/kb. The anisotropy ratio is the conductivity along the layers divided by the conductivity across them.
-/

open Real

namespace AnisotropyRatioOfATwoMaterial

/-- The anisotropy ratio, written as the effective conductivity along the layers times the reciprocal of the one across them, equals 1 + f(1 − f)(ka − kb)²/(ka·kb). -/
theorem anisotropy_ratio_eq (ka kb f : ℝ) (hka : 0 < ka) (hkb : 0 < kb) (hf : 0 < f) :
    (f * ka + (1 - f) * kb) * (f / ka + (1 - f) / kb) = 1 + f * (1 - f) * (ka - kb) ^ 2 / (ka * kb) := by
  field_simp
  ring

/-- The derivative of the natural logarithm of the effective conductivity along the layers with respect to the volume fraction f is ka − kb divided by that effective conductivity. -/
theorem deriv_log_conductivity_along_layers (ka kb f : ℝ) (hka : 0 < ka) (hkb : 0 < kb) (hf : 0 < f)
    (hne : f * ka + (1 - f) * kb ≠ 0) :
    deriv (fun f ↦ log (f * ka + (1 - f) * kb)) f = (ka - kb) / (f * ka + (1 - f) * kb) := by
  have hder : HasDerivAt (fun f ↦ log (f * ka + (1 - f) * kb)) _ f :=
    (((hasDerivAt_id' _).mul_const ka).fun_add (((hasDerivAt_id' _).const_sub 1).mul_const kb)).log hne
  rw [hder.deriv]
  ring

end AnisotropyRatioOfATwoMaterial
